import Mathlib

/-!
# Restoring rate and photon-number variance of a single-mode class A laser

A single-mode class A laser is considered above threshold, A > C. Its carriers follow the photon number n without delay. A is the linear gain coefficient, C the cavity loss rate per photon, and s the saturation photon number, equal to A divided by the saturation coefficient. With spontaneous emission left out of the drift, the mean photon number changes at the net rate A·n/(1 + n/s) − C·n, which vanishes at the operating point n₀ = s·(A/C − 1). Small deviations from n₀ are treated linearly: they decay at the restoring rate, which is minus the slope of the net rate at n₀. Emission and loss events each occur at the rate C·n₀ and change the photon number by one. In this picture the stationary variance is C·n₀ divided by the restoring rate.
-/

open Real

namespace RestoringRateAndPhotonNumberVariance

/-- Minus the derivative of the net rate A·n/(1 + n/s) − C·n with respect to n, taken at the photon number s·(A/C − 1), equals C·(1 − C/A). -/
theorem restoring_rate_at_operating_point (s A C : ℝ) (hs : 0 < s) (hA : 0 < A) (hC : 0 < C) (hne : 1 + s * (A / C - 1) / s ≠ 0) :
    -deriv (fun n ↦ A * n / (1 + n / s) - C * n) (s * (A / C - 1)) = C * (1 - C / A) := by
  have hder : HasDerivAt (fun n ↦ A * n / (1 + n / s) - C * n) _ (s * (A / C - 1)) :=
    (((hasDerivAt_id' _).const_mul A).fun_div (((hasDerivAt_id' _).div_const s).const_add 1) (by positivity)).fun_sub ((hasDerivAt_id' _).const_mul C)
  rw [hder.deriv]
  grind

/-- The event rate C·s·(A/C − 1) divided by the restoring rate C·(1 − C/A), which is the photon-number variance in the linear picture, equals s·A/C when the restoring rate is nonzero. -/
theorem event_rate_div_restoring_rate_eq_variance (s A C : ℝ) (hs : 0 < s) (hA : 0 < A) (hC : 0 < C) (hne : C * (1 - C / A) ≠ 0) :
    C * s * (A / C - 1) / (C * (1 - C / A)) = s * A / C := by
  grind

end RestoringRateAndPhotonNumberVariance
